import Mathlib

/-!
# Image stress function for a crack beneath a free surface

An isotropic, linear elastic half-space contains a crack parallel to its traction-free surface, at depth H > 0. One Fourier component of the crack opening is considered, proportional to cos(kx), where x is the coordinate along the crack plane and k > 0 is the wavenumber. The coordinate z is the distance from the crack plane towards the surface, which lies at z = H.

In an infinite solid, this opening has the stress function C (1 + kz) exp(−kz) cos(kx) above the crack. The free surface is accounted for by adding the image term −C exp(−kH) [1 + kH + k(1 + 2kH)(H − z)] exp(−k(H − z)) cos(kx). The surface is traction-free if the sum of the two and its derivative with respect to z vanish at z = H. The common factor C cos(kx) is divided out below.
-/

open Real

namespace ImageStressFunctionForACrack

/-- At the free surface, the infinite-solid stress function equals minus the image term, so their sum vanishes there. -/
theorem image_term_cancels_stress_function_at_surface (k H : ℝ) (hk : 0 < k) (hH : 0 < H) :
    (1 + k * H) * exp ((-k) * H) = -((-exp ((-k) * H)) * (1 + k * H + k * (1 + 2 * k * H) * (H - H)) * exp ((-k) * (H - H))) := by
  simp
  ring

/-- At the free surface, the z-derivative of the infinite-solid stress function equals minus that of the image term, so the z-derivative of their sum vanishes there. -/
theorem image_term_cancels_stress_function_derivative_at_surface (k H : ℝ) (hk : 0 < k) (hH : 0 < H) :
    deriv (fun z ↦ (1 + k * z) * exp ((-k) * z)) H = -deriv (fun z ↦ (-exp ((-k) * H)) * (1 + k * H + k * (1 + 2 * k * H) * (H - z)) * exp ((-k) * (H - z))) H := by
  have hder1 : HasDerivAt (fun z ↦ (1 + k * z) * exp ((-k) * z)) _ H :=
    (((hasDerivAt_id' _).const_mul k).const_add 1).fun_mul ((hasDerivAt_id' _).const_mul (-k)).exp
  have hder2 : HasDerivAt (fun z ↦ (-exp ((-k) * H)) * (1 + k * H + k * (1 + 2 * k * H) * (H - z)) * exp ((-k) * (H - z))) _ H :=
    (((((hasDerivAt_id' _).const_sub H).const_mul (k * (1 + 2 * k * H))).const_add (1 + k * H)).const_mul (-exp ((-k) * H))).fun_mul (((hasDerivAt_id' _).const_sub H).const_mul (-k)).exp
  rw [hder1.deriv, hder2.deriv]
  simp
  ring

end ImageStressFunctionForACrack
